import Mathlib

/-!
# First-order error of the Deal–Grove oxidation rate

A planar oxide of thickness x grows on silicon. The oxidant has concentration C* at the outer surface, diffuses with constant coefficient D and reacts at the interface with first-order rate constant k. Unit oxide volume consumes N₁ molecules, and e = C*/N₁ ≪ 1. The Deal–Grove rate v_DG treats the concentration profile as steady.

Here z = ky/D is the scaled depth, with y measured from the outer surface, and w = kx/D is the scaled thickness. In units of C*, the quasi-steady profile is 1 − z/(1+w), its interface value is ci0, and the time-dependent problem has interface concentration ci0 + e·ci1 + O(e²). The expression for ci1 is taken as given. The growth rate, proportional to the interface concentration, is v_DG(1 − δ), where δ = e·gw/3 to first order and gw = 1 − 1/(1+w)³.
-/

open Real

namespace FirstOrderErrorOfTheDeal

/-- The negative slope of the linear profile with respect to the scaled depth z equals its interface value ci0. In scaled units, the quasi-steady diffusive flux thus equals the reaction flux at the interface. -/
theorem quasi_steady_flux_eq_interface_reaction (z w ci0 : ℝ) (hz : 0 < z) (hw : 0 < w) (eci0 : ci0 = 1 - w / (1 + w)) :
    -deriv (fun z ↦ 1 - z / (1 + w)) z = ci0 := by
  subst eci0
  have hder : HasDerivAt (fun z ↦ 1 - z / (1 + w)) _ z :=
    ((hasDerivAt_id' _).div_const (1 + w)).const_sub 1
  rw [hder.deriv]
  field_simp
  ring

/-- The quasi-steady oxidant concentration at the interface, in units of C*, is 1/(1+w). -/
theorem quasi_steady_interface_concentration (w ci0 : ℝ) (hw : 0 < w) (eci0 : ci0 = 1 - w / (1 + w)) :
    ci0 = 1 / (1 + w) := by
  subst eci0
  field_simp
  ring

/-- The term w·ci0² for filling new oxide with oxidant and the term w³/(3(1+w)³) for raising the concentration in the existing oxide add up to gw/3, the first-order error in units of e. -/
theorem storage_terms_sum_to_first_order_error_coefficient (w ci0 gw : ℝ) (hw : 0 < w) (eci0 : ci0 = 1 - w / (1 + w))
    (egw : gw = 1 - 1 / (1 + w) ^ 3) :
    w * ci0 ^ 2 + w ^ 3 / (3 * (1 + w) ^ 3) = gw / 3 := by
  subst egw eci0
  field_simp
  ring

/-- The first-order coefficient ci1 of the interface concentration, divided by the quasi-steady value 1/(1+w), equals −gw/3. -/
theorem relative_first_order_correction_at_interface (w ci1 gw : ℝ) (hw : 0 < w)
    (eci1 : ci1 = w ^ 3 / (6 * (1 + w) ^ 3) - (6 + 6 * w + 3 * w ^ 2 + w ^ 3) * w / (6 * (1 + w) ^ 4))
    (egw : gw = 1 - 1 / (1 + w) ^ 3) :
    (1 + w) * ci1 = (-gw) / 3 := by
  subst egw eci1
  field_simp
  ring

end FirstOrderErrorOfTheDeal
